import Mathlib

/-!
# Singlet double excitations of a closed shell: counting identities and a second-order energy that neglects overlap

A closed-shell determinant |0⟩ has nO doubly occupied orbitals i, j and nV virtual orbitals a, b, all real and orthonormal; nO and nV enter as positive real numbers. Its doubly excited singlets have the basis Φ(ij,ab) = E_ai E_bj|0⟩ = Φ(ji,ba), where E_ai is the spin-summed excitation operator. The combinations Φ(ij,ab) ± Φ(ji,ab) are the singlet-pair (+) and triplet-pair (−) functions.

For i ≠ j and a ≠ b, Φ(ij,ab) and Φ(ji,ab) have squared norm 4 and overlap −2. The spin-free Hamiltonian couples them to |0⟩ by 4x − 2y and 4y − 2x, where x = (ia|jb) and y = (ib|ja) are two-electron repulsion integrals. For canonical Hartree–Fock orbitals with energies ε, dl = ε_a + ε_b − ε_i − ε_j > 0 is the second-order Møller–Plesset denominator. The counts per class and the couplings are taken as given; the theorems are algebraic identities between them.
-/

open Real

namespace SingletDoubleExcitationsOfAClosed

/-- The numbers of functions in the four classes (i = j, a = b), (i = j, a < b), (i < j, a = b) and (i < j, a < b), the last with two functions per spatial occupation, add up to nO·nV(nO·nV + 1)/2, the number of doubly excited singlets. -/
theorem occupation_class_counts_sum_to_singlet_count (nO nV : ℝ) (hnO : 0 < nO) (hnV : 0 < nV) :
    nO * nV + nO * nV * (nV - 1) / 2 + nO * nV * (nO - 1) / 2 + 2 * nO * nV * (nO - 1) * (nV - 1) / 4 = nO * nV * (nO * nV + 1) / 2 := by
  ring

/-- The number of singlet-pair functions, nO(nO + 1)nV(nV + 1)/4, and the number of triplet-pair functions, nO(nO − 1)nV(nV − 1)/4, add up to nO·nV(nO·nV + 1)/2. -/
theorem singlet_pair_and_triplet_pair_counts_sum_to_singlet_count (nO nV : ℝ) (hnO : 0 < nO) (hnV : 0 < nV) :
    nO * (nO + 1) * nV * (nV + 1) / 4 + nO * (nO - 1) * nV * (nV - 1) / 4 = nO * nV * (nO * nV + 1) / 2 := by
  ring

/-- The sum of the squared couplings 4x − 2y and 4y − 2x divided by 4·dl, which is minus the second-order energy of an occupation with four open shells when its two functions are treated as orthogonal, equals a singlet-pair part (x + y)²/(2·dl) plus a triplet-pair part 9(x − y)²/(2·dl). -/
theorem second_order_term_neglecting_overlap_in_singlet_and_triplet_parts (x y dl : ℝ) (hdl : 0 < dl) :
    ((4 * x - 2 * y) ^ 2 + (4 * y - 2 * x) ^ 2) / (4 * dl) = ((x + y) ^ 2 / 2 + 9 * (x - y) ^ 2 / 2) / dl := by
  ring

end SingletDoubleExcitationsOfAClosed
